import Mathlib

/-!
# Electron heat flow across a bonded metal plane

Electrons carry heat across a flat bonded plane between two isotropic metals, sides 1 and 2. Scattering at the plane is elastic and diffuse: a leaving electron has kept its energy but no memory of its direction or side of origin.

At a given energy, f1 and f2 are the occupations of the states approaching the plane, and J1 and J2 are the density of states (per volume and energy, both spins) times the electron speed. Electrons arrive from side 1 at the rate J1·f1/4 per area, time and energy, and cross with probability J2/(J1 + J2); for side 2, exchange the labels.

With densities of states and speeds constant over the relevant energies, a and b are the electronic heat capacity per volume times the Fermi speed on sides 1 and 2, at the mean temperature of the incident electrons. The thermal conductance per area between these electrons is a·b/(4·(a + b)).
-/

open Real

namespace ElectronHeatFlowAcrossABonded

/-- For approaching states at the same energy, the occupation on side 1 times the vacancy 1 − f2 on side 2, minus the occupation on side 2 times the vacancy 1 − f1 on side 1, equals f1 − f2. -/
theorem difference_of_occupation_vacancy_products (f1 f2 : ℝ) (hf1 : 0 < f1) (hf2 : 0 < f2) :
    f1 * (1 - f2) - f2 * (1 - f1) = f1 - f2 := by
  ring

/-- Four times the rate at which electrons leave the plane into side 1, reflected ones and those transmitted from side 2 together, is J1 times the mean of f1 and f2 weighted by J1 and J2. -/
theorem outgoing_flow_into_side_one_eq_weighted_mean (J1 J2 f1 f2 : ℝ) (hJ1 : 0 < J1) (hJ2 : 0 < J2) (hf1 : 0 < f1) (hf2 : 0 < f2) :
    J1 * (1 - J2 / (J1 + J2)) * f1 + J2 * (J1 / (J1 + J2)) * f2 = J1 * (J1 * f1 + J2 * f2) / (J1 + J2) := by
  field_simp
  ring

/-- The derivative of the logarithm of the thermal conductance with respect to the logarithm of a, at fixed b, is b/(a + b). -/
theorem log_sensitivity_of_conductance_to_side_one (a b : ℝ) (ha : 0 < a) (hb : 0 < b) :
    a * deriv (fun a ↦ log (a * b / (4 * (a + b)))) a = b / (a + b) := by
  have hder : HasDerivAt (fun a ↦ log (a * b / (4 * (a + b)))) _ a :=
    (((hasDerivAt_id' _).mul_const b).fun_div (((hasDerivAt_id' _).add_const b).const_mul 4) (by positivity)).log (by positivity)
  rw [hder.deriv]
  field_simp
  ring

end ElectronHeatFlowAcrossABonded
